import Mathlib

/-!
# Floating-Gate Cell Programmed by a Voltage Ramp

A floating-gate cell is programmed by Fowler-Nordheim tunnelling while its control-gate voltage v rises at the constant rate r. The floating gate carries the charge y, here taken positive. Its constant capacitances are c1 to the control gate and c2 to all other electrodes together, which are at zero potential; a = c1/(c1 + c2) is the coupling ratio. The tunnel oxide has thickness d and traps no charge. At the uniform oxide field x, the tunnel current density is p x² exp(−b/x), with constant coefficients p and b. At the steady field z, the tunnel current equals c1 r and the field stays constant. The dimensionless parameter w is b/(2z). Small deviations from z decay with the time constant d z²/(a r (b + 2z)).
-/

open Real

namespace FloatingGateCellProgrammedByA

/-- The floating-gate potential a (v + y/c1) satisfies the charge balance: total capacitance times this potential, minus c1 v, equals the charge y. -/
theorem floating_gate_potential_satisfies_charge_balance (v y c1 c2 : ℝ) (hv : 0 < v) (hy : 0 < y) (hc1 : 0 < c1) (hc2 : 0 < c2) :
    (c1 + c2) * (c1 / (c1 + c2)) * (v + y / c1) - c1 * v = y := by
  field_simp
  ring

/-- The derivative of the Fowler-Nordheim current density with respect to the oxide field x is the current density itself times (b + 2x)/x². -/
theorem deriv_fowler_nordheim_current_density (x b p : ℝ) (hx : 0 < x) (hb : 0 < b) (hp : 0 < p) :
    deriv (fun x ↦ p * x ^ 2 * exp ((-b) / x)) x = p * x ^ 2 * exp ((-b) / x) * (b + 2 * x) / x ^ 2 := by
  have hder : HasDerivAt (fun x ↦ p * x ^ 2 * exp ((-b) / x)) _ x :=
    (((hasDerivAt_id' _).fun_pow 2).const_mul p).fun_mul ((hasDerivAt_const _ (-b)).fun_div (hasDerivAt_id' _) (by positivity)).exp
  rw [hder.deriv]
  field_simp
  ring

/-- The derivative of the field's rate of change with respect to the field, taken at the steady field z, is −a r (b + 2z)/(d z²). -/
theorem deriv_field_rate_at_steady_field (z b a r d : ℝ) (hz : 0 < z) (hb : 0 < b) (ha : 0 < a) (hr : 0 < r) (hd : 0 < d) :
    deriv (fun x ↦ a * r / d * (1 - x ^ 2 * exp ((-b) / x) / (z ^ 2 * exp ((-b) / z)))) z = (-a) * r * (b + 2 * z) / (d * z ^ 2) := by
  have hder : HasDerivAt (fun x ↦ a * r / d * (1 - x ^ 2 * exp ((-b) / x) / (z ^ 2 * exp ((-b) / z)))) _ z :=
    (((((hasDerivAt_id' _).fun_pow 2).fun_mul ((hasDerivAt_const _ (-b)).fun_div (hasDerivAt_id' _) (by positivity)).exp).div_const (z ^ 2 * exp ((-b) / z))).const_sub 1).const_mul (a * r / d)
  rw [hder.deriv]
  field_simp
  ring

/-- With the steady field written as b/(2w), the time constant equals d b/(4 a r w (1 + w)). -/
theorem time_constant_in_terms_of_w (b a r d w : ℝ) (hb : 0 < b) (ha : 0 < a) (hr : 0 < r) (hd : 0 < d) (hw : 0 < w) :
    d * (b / (2 * w)) ^ 2 / (a * r * (b + b / w)) = d * b / (4 * a * r * w * (1 + w)) := by
  field_simp
  ring

end FloatingGateCellProgrammedByA
